import Mathlib

/-!
# Pressure around a gas void in a tilted molten solder layer

A flattened, circular gas void lies in a thin molten layer whose thickness at position xx is hs + als·xx, with xx measured from the void centre toward the thick side. The gap-averaged flow is viscous, without inertia or gravity, and is treated to first order in the slope als. The gas pressure is uniform, the contact angle fixed and the meniscus static.

gs is the surface tension, ths the contact angle through the liquid, mus the viscosity and rv the void radius. rr is the distance from the void centre and ph the angle from the thick direction. Gs = 2·gs·als·cos ths/hs² is the slope of the rim pressure along xx. vv is the velocity of a uniform ambient flow toward the thick side, and u0s = gs·als·cos ths/(6·mus) the void velocity in unbounded still liquid. bb is the radius of a round, concentric outer edge that no liquid crosses. Pressures are relative to a constant.
-/

open Real

namespace PressureAroundAGasVoidIn

/-- The pressure term due to the meniscus curvature across the gap, −2γ cos θ/h(x), has the slope G at x = 0. -/
theorem meniscus_pressure_slope_at_void_centre (hs als gs ths Gs : ℝ) (hhs : 0 < hs) (hals : 0 < als) (hgs : 0 < gs) (hths : 0 < ths)
    (hne : hs + als * 0 ≠ 0) (eGs : Gs = 2 * gs * als * cos ths / hs ^ 2) :
    deriv (fun xx ↦ (-2) * gs * cos ths / (hs + als * xx)) 0 = Gs := by
  subst eGs
  have hder : HasDerivAt (fun xx ↦ (-2) * gs * cos ths / (hs + als * xx)) _ 0 :=
    (hasDerivAt_const _ ((-2) * gs * cos ths)).fun_div (((hasDerivAt_id' _).const_mul als).const_add hs) (by positivity)
  rw [hder.deriv]
  ring

/-- The pressure field composed of a uniform ambient flow and a dipole term takes the value G R cos φ at the void rim. -/
theorem pressure_with_ambient_flow_meets_rim_condition (hs als gs ths mus rv vv ph Gs : ℝ) (hhs : 0 < hs) (hals : 0 < als) (hgs : 0 < gs)
    (hths : 0 < ths) (hmus : 0 < mus) (hrv : 0 < rv) (hvv : 0 < vv)
    (eGs : Gs = 2 * gs * als * cos ths / hs ^ 2) :
    ((-12) * mus * vv * rv / hs ^ 2 + (2 * gs * als * cos ths / hs ^ 2 + 12 * mus * vv / hs ^ 2) * rv ^ 2 / rv) * cos ph = Gs * rv * cos ph := by
  subst eGs
  field_simp
  ring

/-- If the ambient flow has the velocity −U₀, the pressure field of uniform flow and dipole term equals G r cos φ at every distance r > 0 from the void centre. -/
theorem pressure_is_linear_for_ambient_flow_minus_u0 (hs als gs ths mus rv rr ph Gs u0s : ℝ) (hhs : 0 < hs) (hals : 0 < als) (hgs : 0 < gs)
    (hths : 0 < ths) (hmus : 0 < mus) (hrv : 0 < rv) (hrr : 0 < rr)
    (eGs : Gs = 2 * gs * als * cos ths / hs ^ 2)
    (eu0s : u0s = gs * als * cos ths / (6 * mus)) :
    ((-12) * mus * (-u0s) * rr / hs ^ 2 + (2 * gs * als * cos ths / hs ^ 2 + 12 * mus * (-u0s) / hs ^ 2) * rv ^ 2 / rr) * cos ph = Gs * rr * cos ph := by
  subst eu0s eGs
  field_simp
  ring

/-- The pressure profile (r/b² + 1/r) cos φ has zero radial derivative at the outer edge r = b. -/
theorem radial_pressure_gradient_zero_at_round_edge (bb ph : ℝ) (hbb : 0 < bb) :
    deriv (fun rr ↦ (rr / bb ^ 2 + 1 / rr) * cos ph) bb = 0 := by
  have hder : HasDerivAt (fun rr ↦ (rr / bb ^ 2 + 1 / rr) * cos ph) _ bb :=
    (((hasDerivAt_id' _).div_const (bb ^ 2)).fun_add ((hasDerivAt_const _ 1).fun_div (hasDerivAt_id' _) (by positivity))).mul_const (cos ph)
  rw [hder.deriv]
  ring

end PressureAroundAGasVoidIn
